import Mathlib

/-!
# Dissolution time of a gas bubble in a degassed liquid

A spherical ideal-gas bubble dissolves by quasi-static diffusion in an unbounded, degassed liquid at constant temperature, with Henry's law at its wall. Rs is the initial radius, dd the diffusion coefficient, ff the liquid's saturation fraction at ambient pressure p₀, and q = K(1−ff) ≪ 1, where K is the equilibrium ratio of dissolved to gaseous concentration. Without surface tension, the leading-order lifetime is ts = Rs²/(2·dd·q), and the wall velocity is dd·q times the radial gradient, at the wall, of the reduced concentration (1 at the wall, 0 far away). aa and x are the bubble radius and the distance from the centre, both divided by Rs. With surface tension σ and K ≪ 1, bs = 2σ/((1−ff)·p₀·Rs), and the lifetime is 2·ts times the integral of aa·(aa+2(1−ff)·bs/3)/(aa+bs) over aa from 0 to 1.
-/

open Real

namespace DissolutionTimeOfAGasBubble

/-- With time measured in units of ts and length in units of Rs, the coefficient ts·dd·q/Rs² of the concentration gradient in the wall equation equals 1/2. -/
theorem scaled_wall_coefficient_eq_half (dd q Rs ts : ℝ) (hdd : 0 < dd) (hq : 0 < q) (hRs : 0 < Rs)
    (ets : ts = Rs ^ 2 / (2 * dd * q)) :
    ts / Rs * dd * q / Rs = 1 / 2 := by
  subst ets
  field_simp

/-- The derivative with respect to x of the quasi-static concentration profile aa/x, taken at the wall x = aa, is −1/aa. -/
theorem quasi_static_gradient_at_wall (aa : ℝ) (haa : 0 < aa) :
    deriv (fun x ↦ aa / x) aa = (-1) / aa := by
  have hder : HasDerivAt (fun x ↦ aa / x) _ aa :=
    (hasDerivAt_const _ aa).fun_div (hasDerivAt_id' _) (by positivity)
  rw [hder.deriv]
  field_simp
  ring

/-- The initial rate of loss of gas volume, 4π·dd·q·Rs, multiplied by two thirds of the lifetime ts, equals the initial bubble volume 4π·Rs³/3. -/
theorem two_thirds_initial_loss_rate_times_lifetime_eq_volume (dd q Rs ts : ℝ) (hdd : 0 < dd) (hq : 0 < q) (hRs : 0 < Rs)
    (ets : ts = Rs ^ 2 / (2 * dd * q)) :
    4 * π * dd * q * Rs * ts * 2 / 3 = 4 * π * Rs ^ 3 / 3 := by
  subst ets
  field_simp

/-- For positive aa, bs and ff, the integrand of the lifetime with surface tension equals aa minus the correction term bs·(1+2ff)/3 · aa/(aa+bs). -/
theorem surface_tension_lifetime_integrand_split (aa bs ff : ℝ) (haa : 0 < aa) (hbs : 0 < bs) (hff : 0 < ff) :
    aa * (aa + 2 * (1 - ff) * bs / 3) / (aa + bs) = aa - bs * (1 + 2 * ff) / 3 * aa / (aa + bs) := by
  field_simp
  ring

/-- For positive aa and bs, the derivative of aa − bs·ln(1+aa/bs) with respect to aa is aa/(aa+bs), the radius-dependent factor of the surface-tension correction term. -/
theorem surface_tension_correction_antiderivative (aa bs : ℝ) (haa : 0 < aa) (hbs : 0 < bs) :
    deriv (fun aa ↦ aa - bs * log (1 + aa / bs)) aa = aa / (aa + bs) := by
  have hder : HasDerivAt (fun aa ↦ aa - bs * log (1 + aa / bs)) _ aa :=
    (hasDerivAt_id' _).fun_sub (((((hasDerivAt_id' _).div_const bs).const_add 1).log (by positivity)).const_mul bs)
  rw [hder.deriv]
  field_simp
  ring

end DissolutionTimeOfAGasBubble
